import Mathlib

/-!
# Field and current density in the cathode fall of a glow discharge

A direct-current glow discharge has a flat cathode, and the full voltage Vs drops across the cathode fall, a layer of thickness dd. The distance from the cathode is x. The field magnitude is taken to fall linearly to zero at the edge of the layer, so it is (2·Vs/dd)·(1 − x/dd).

The ionisation coefficient is taken at the mean field Vs/dd and has the form A·p·exp(−B·p·dd/Vs), with pressure p and constants A and B. For a self-sustained discharge, the voltage then has a minimum as a function of p·dd. At fixed pressure, s is the thickness of the fall divided by its value at this minimum, and s/(1 + log s) is the voltage divided by its minimum value, with log the natural logarithm. The ion mobility is independent of the field, and the current density is proportional to Vs²/dd³.
-/

open Real

namespace FieldAndCurrentDensityInThe

/-- For the linearly falling field, the negative of the field gradient times the field at the cathode equals 4·Vs²/dd³. -/
theorem neg_field_gradient_mul_cathode_field (x Vs dd : ℝ) (hx : 0 < x) (hVs : 0 < Vs) (hdd : 0 < dd) :
    (-deriv (fun x ↦ 2 * Vs / dd * (1 - x / dd)) x) * (2 * Vs / dd * (1 - 0 / dd)) = 4 * Vs ^ 2 / dd ^ 3 := by
  have hder : HasDerivAt (fun x ↦ 2 * Vs / dd * (1 - x / dd)) _ x :=
    (((hasDerivAt_id' _).div_const dd).const_sub 1).const_mul (2 * Vs / dd)
  rw [hder.deriv]
  ring

/-- The square of the scaled voltage s/(1 + log s), divided by the cube of the scaled thickness s, equals 1/(s·(1 + log s)²). This is the current density relative to its value at the voltage minimum. -/
theorem scaled_current_density_from_scaled_thickness (s : ℝ) (hs : 0 < s) (hne : 1 + log s ≠ 0) (hne1 : s * (1 + log s) ^ 2 ≠ 0) :
    (s / (1 + log s)) ^ 2 / s ^ 3 = 1 / (s * (1 + log s) ^ 2) := by
  field_simp

end FieldAndCurrentDensityInThe
